import Mathlib

/-!
# Sensitivity of two spin–orbit integrals of SiH₂ to the input data

In a model of SiH₂, the singlets S₀ = cosω·N − sinω·X and S₁ = sinω·N + cosω·X mix the configurations N (b²n²) and X (b²x²). The spin–orbit operator H, with one-electron orbital part h, couples them to a triplet T whose orbitals b, n are rotated by θ. The integrals sought are defined by ⟨n|h|x⟩ = −iλₙ and ⟨b|h|x⟩ = −iλ_b.

The four data, all positive, are v0 = Im⟨S₀|H|T⟩, v1 = Im⟨S₁|H|T⟩, gs = sinω and qs = sinθ. The following formulas are taken as given: sN = √2(v0·√(1−gs²) + v1·gs) and sX = √2(v1·√(1−gs²) − v0·gs) are √2·Im⟨N|H|T⟩ and √2·Im⟨X|H|T⟩; fn = sX/√(1−qs²) is λₙ, and fb = (sX−sN)/qs is λ_b. The theorems give partial derivatives, with the other data fixed, used to propagate rounding errors.
-/

open Real

namespace SensitivityOfTwoSpinOrbitIntegrals

/-- For √(1−qs²) ≠ 0, the derivative of λₙ with respect to the S₀–T coupling v0 is −√2·gs/√(1−qs²), that is, −√2 sinω/cosθ. -/
theorem deriv_lambda_n_wrt_coupling_v0 (v0 v1 gs qs : ℝ) (hv0 : 0 < v0) (hv1 : 0 < v1) (hgs : 0 < gs) (hqs : 0 < qs)
    (hne : √(1 - qs ^ 2) ≠ 0) :
    deriv (fun v0 ↦ √2 * (v1 * √(1 - gs ^ 2) - v0 * gs) / √(1 - qs ^ 2)) v0 = (-√2) * gs / √(1 - qs ^ 2) := by
  have hder : HasDerivAt (fun v0 ↦ √2 * (v1 * √(1 - gs ^ 2) - v0 * gs) / √(1 - qs ^ 2)) _ v0 :=
    ((((hasDerivAt_id' _).mul_const gs).const_sub (v1 * √(1 - gs ^ 2))).const_mul (√2)).div_const (√(1 - qs ^ 2))
  rw [hder.deriv]
  ring

/-- For √(1−qs²) ≠ 0, the derivative of λₙ with respect to the S₁–T coupling v1 is √2·√(1−gs²)/√(1−qs²), that is, √2 cosω/cosθ. -/
theorem deriv_lambda_n_wrt_coupling_v1 (v0 v1 gs qs : ℝ) (hv0 : 0 < v0) (hv1 : 0 < v1) (hgs : 0 < gs) (hqs : 0 < qs)
    (hne : √(1 - qs ^ 2) ≠ 0) :
    deriv (fun v1 ↦ √2 * (v1 * √(1 - gs ^ 2) - v0 * gs) / √(1 - qs ^ 2)) v1 = √2 * √(1 - gs ^ 2) / √(1 - qs ^ 2) := by
  have hder : HasDerivAt (fun v1 ↦ √2 * (v1 * √(1 - gs ^ 2) - v0 * gs) / √(1 - qs ^ 2)) _ v1 :=
    ((((hasDerivAt_id' _).mul_const (√(1 - gs ^ 2))).sub_const (v0 * gs)).const_mul (√2)).div_const (√(1 - qs ^ 2))
  rw [hder.deriv]
  ring

/-- For √(1−qs²) ≠ 0, the derivative of λₙ with respect to qs = sinθ is λₙ·qs/(1−qs²). -/
theorem deriv_lambda_n_wrt_sin_theta (v0 v1 gs qs sX fn : ℝ) (hv0 : 0 < v0) (hv1 : 0 < v1) (hgs : 0 < gs) (hqs : 0 < qs)
    (hne : √(1 - qs ^ 2) ≠ 0) (hne1 : 1 - qs ^ 2 ≠ 0)
    (esX : sX = √2 * (v1 * √(1 - gs ^ 2) - v0 * gs)) (efn : fn = sX / √(1 - qs ^ 2)) :
    deriv (fun qs ↦ √2 * (v1 * √(1 - gs ^ 2) - v0 * gs) / √(1 - qs ^ 2)) qs = fn * qs / (1 - qs ^ 2) := by
  subst efn esX
  have hder : HasDerivAt (fun qs ↦ √2 * (v1 * √(1 - gs ^ 2) - v0 * gs) / √(1 - qs ^ 2)) _ qs :=
    (hasDerivAt_const _ (√2 * (v1 * √(1 - gs ^ 2) - v0 * gs))).fun_div ((((hasDerivAt_id' _).fun_pow 2).const_sub 1).sqrt hne1) hne
  rw [hder.deriv]
  grind

/-- The derivative of λ_b with respect to the S₀–T coupling v0 is −√2(√(1−gs²) + gs)/qs, that is, −√2(cosω + sinω)/sinθ. -/
theorem deriv_lambda_b_wrt_coupling_v0 (v0 v1 gs qs : ℝ) (hv0 : 0 < v0) (hv1 : 0 < v1) (hgs : 0 < gs) (hqs : 0 < qs) :
    deriv (fun v0 ↦ (√2 * (v1 * √(1 - gs ^ 2) - v0 * gs) - √2 * (v0 * √(1 - gs ^ 2) + v1 * gs)) / qs) v0 = (-√2) * (√(1 - gs ^ 2) + gs) / qs := by
  have hder : HasDerivAt (fun v0 ↦ (√2 * (v1 * √(1 - gs ^ 2) - v0 * gs) - √2 * (v0 * √(1 - gs ^ 2) + v1 * gs)) / qs) _ v0 :=
    (((((hasDerivAt_id' _).mul_const gs).const_sub (v1 * √(1 - gs ^ 2))).const_mul (√2)).fun_sub ((((hasDerivAt_id' _).mul_const (√(1 - gs ^ 2))).add_const (v1 * gs)).const_mul (√2))).div_const qs
  rw [hder.deriv]
  ring

/-- The derivative of λ_b with respect to the S₁–T coupling v1 is √2(√(1−gs²) − gs)/qs, that is, √2(cosω − sinω)/sinθ. -/
theorem deriv_lambda_b_wrt_coupling_v1 (v0 v1 gs qs : ℝ) (hv0 : 0 < v0) (hv1 : 0 < v1) (hgs : 0 < gs) (hqs : 0 < qs) :
    deriv (fun v1 ↦ (√2 * (v1 * √(1 - gs ^ 2) - v0 * gs) - √2 * (v0 * √(1 - gs ^ 2) + v1 * gs)) / qs) v1 = √2 * (√(1 - gs ^ 2) - gs) / qs := by
  have hder : HasDerivAt (fun v1 ↦ (√2 * (v1 * √(1 - gs ^ 2) - v0 * gs) - √2 * (v0 * √(1 - gs ^ 2) + v1 * gs)) / qs) _ v1 :=
    (((((hasDerivAt_id' _).mul_const (√(1 - gs ^ 2))).sub_const (v0 * gs)).const_mul (√2)).fun_sub ((((hasDerivAt_id' _).mul_const gs).const_add (v0 * √(1 - gs ^ 2))).const_mul (√2))).div_const qs
  rw [hder.deriv]
  ring

/-- The derivative of λ_b with respect to qs = sinθ is −λ_b/qs. -/
theorem deriv_lambda_b_wrt_sin_theta (v0 v1 gs qs sN sX fb : ℝ) (hv0 : 0 < v0) (hv1 : 0 < v1) (hgs : 0 < gs) (hqs : 0 < qs)
    (esN : sN = √2 * (v0 * √(1 - gs ^ 2) + v1 * gs))
    (esX : sX = √2 * (v1 * √(1 - gs ^ 2) - v0 * gs)) (efb : fb = (sX - sN) / qs) :
    deriv (fun qs ↦ (√2 * (v1 * √(1 - gs ^ 2) - v0 * gs) - √2 * (v0 * √(1 - gs ^ 2) + v1 * gs)) / qs) qs = (-fb) / qs := by
  subst efb esX esN
  have hder : HasDerivAt (fun qs ↦ (√2 * (v1 * √(1 - gs ^ 2) - v0 * gs) - √2 * (v0 * √(1 - gs ^ 2) + v1 * gs)) / qs) _ qs :=
    (hasDerivAt_const _ (√2 * (v1 * √(1 - gs ^ 2) - v0 * gs) - √2 * (v0 * √(1 - gs ^ 2) + v1 * gs))).fun_div (hasDerivAt_id' _) (by positivity)
  rw [hder.deriv]
  ring

end SensitivityOfTwoSpinOrbitIntegrals
